import Mathlib

/-!
# Free energy of a charged droplet in a supersaturated metal vapour

A spherical metal droplet of radius r carries a fixed charge q and grows around an ion in an ideal metal vapour at temperature T and fixed supersaturation S > 1. Surface tension gm and volume per atom vol depend on neither radius nor charge. The length al is set by al³ = q²κ/(64π²ε₀·gm), where κ = 1 − 1/ε_r for a dielectric droplet of relative permittivity ε_r and κ = 1 for a conducting one. The scaled radius is x = r/al, and the scaled driving force is lam = al·kT·ln S/(2·gm·vol), with k Boltzmann's constant. The droplet's free energy, without the terms that do not depend on r, is g in units of 4π·gm·al².
-/

open Real

namespace FreeEnergyOfAChargedDroplet

/-- The bulk, surface and electrostatic terms of the droplet's free energy, written with the scaled radius and driving force, add up to 4π·gm·al² times g = x² + 2/x − 2·lam·x³/3. -/
theorem droplet_free_energy_eq_scaled_form (x lam gm vol al g : ℝ) (hx : 0 < x) (hlam : 0 < lam) (hgm : 0 < gm) (hvol : 0 < vol)
    (hal : 0 < al) (eg : g = x ^ 2 + 2 / x - 2 * lam * x ^ 3 / 3) :
    (-(4 * π * (al * x) ^ 3 / (3 * vol))) * (2 * gm * vol * lam / al) + 4 * π * gm * (al * x) ^ 2 + 8 * π * gm * al ^ 3 / (al * x) = 4 * π * gm * al ^ 2 * g := by
  subst eg
  field_simp
  ring

/-- When the scaled driving force has the value 1/x − 1/x⁴, which makes x a stationary point, the scaled free energy x² + 2/x − 2·lam·x³/3 equals x²/3 + 8/(3x). -/
theorem scaled_free_energy_at_stationary_driving_force (x : ℝ) (hx : 0 < x) :
    x ^ 2 + 2 / x - 2 * (1 / x - 1 / x ^ 4) * x ^ 3 / 3 = x ^ 2 / 3 + 8 / (3 * x) := by
  field_simp
  ring

end FreeEnergyOfAChargedDroplet
